import Mathlib

/-!
# Recovering the dipole coupling and stray field from three Stark splittings of hydrogen n = 2

Hydrogen's n = 2 shell (spinless, nonrelativistic, first order in the field) lies in a field g applied along z plus a constant, uniform stray field. The splitting S is the energy between the highest and lowest level divided by Planck's constant h. The theorems take as given that its square is the parabola Y(g) = kv²[(g − cv)² + wv].

Here kv = 2d/h, with dipole matrix element d = e⟨2s|z|2p_z⟩ and elementary charge e. The axial stray field is −cv, and wv is the square of the transverse stray field. The splitting is read, without error, at g = −Lv, 0 and +Lv. Yg is Y(g), and lagm, lagz and lagp are the Lagrange polynomials in g for the nodes −Lv, 0 and +Lv, respectively. The theorems are algebraic identities, with kv, wv and Lv assumed positive.
-/

open Real

namespace RecoveringTheDipoleCouplingAndStray

/-- The second difference of the squared splitting, Y(Lv) + Y(−Lv) − 2Y(0), divided by 2Lv², equals kv². -/
theorem coupling_squared_from_second_difference (cv Lv kv wv : ℝ) (hLv : 0 < Lv) (hkv : 0 < kv) (hwv : 0 < wv) :
    (kv ^ 2 * ((Lv - cv) ^ 2 + wv) + kv ^ 2 * (((-Lv) - cv) ^ 2 + wv) - 2 * (kv ^ 2 * ((0 - cv) ^ 2 + wv))) / (2 * Lv ^ 2) = kv ^ 2 := by
  field_simp
  ring

/-- The difference Y(−Lv) − Y(Lv) of the outer squared splittings, divided by 4·Lv·kv², equals cv, the applied field that cancels the axial stray field. -/
theorem axial_offset_from_outer_readings (cv Lv kv wv : ℝ) (hLv : 0 < Lv) (hkv : 0 < kv) (hwv : 0 < wv) :
    (kv ^ 2 * (((-Lv) - cv) ^ 2 + wv) - kv ^ 2 * ((Lv - cv) ^ 2 + wv)) / (4 * Lv * kv ^ 2) = cv := by
  field_simp
  ring

/-- The squared splitting at zero applied field gives the square of the transverse stray field as Y(0)/kv² − cv² = wv. -/
theorem transverse_field_squared_from_central_reading (cv kv wv : ℝ) (hkv : 0 < kv) (hwv : 0 < wv) :
    kv ^ 2 * ((0 - cv) ^ 2 + wv) / kv ^ 2 - cv ^ 2 = wv := by
  field_simp
  ring

/-- At every applied field g, the squared splitting equals the Lagrange interpolation of its values at −Lv, 0 and +Lv. -/
theorem squared_splitting_eq_lagrange_interpolation (g cv Lv kv wv Yg lagm lagp lagz : ℝ) (hLv : 0 < Lv) (hkv : 0 < kv) (hwv : 0 < wv)
    (eYg : Yg = kv ^ 2 * ((g - cv) ^ 2 + wv)) (elagm : lagm = g * (g - Lv) / (2 * Lv ^ 2))
    (elagp : lagp = g * (g + Lv) / (2 * Lv ^ 2)) (elagz : lagz = 1 - g ^ 2 / Lv ^ 2) :
    lagm * (kv ^ 2 * (((-Lv) - cv) ^ 2 + wv)) + lagz * (kv ^ 2 * ((0 - cv) ^ 2 + wv)) + lagp * (kv ^ 2 * ((Lv - cv) ^ 2 + wv)) = Yg := by
  subst elagz elagp elagm eYg
  field_simp
  ring

end RecoveringTheDipoleCouplingAndStray
